import Mathlib

/-!
# Temperature errors in the Arrhenius analysis of deep-level transient spectroscopy

Deep-level transient spectroscopy fits a straight line to ln(e/T²) against 1/(kk·T), where e is a trap's emission rate, T the true temperature and kk Boltzmann's constant. The slope is −En, with En the activation energy; the intercept is ln σ plus a constant, with σ the capture cross-section. En and σ are temperature-independent, and the rates are exact.

A reading T + d displaces a point vertically from the true line by −2 log(1 + d/T) + En/(kk(T + d)) − En/(kk·T), with log the natural logarithm. The sensitivity is minus the derivative of this displacement with respect to d at d = 0. As a function of x = 1/(kk·T) it is g(x) = kk·x(En·x + 2).

In the last two theorems, x is the scan's mean of 1/(kk·T). In the sensitivity ratio, d instead means a point's relative deviation from this mean.
-/

open Real

namespace TemperatureErrorsInTheArrheniusAnalysis

/-- The derivative of a point's vertical displacement from the true Arrhenius line with respect to the temperature error d, at d = 0, is −(En + 2·kk·T)/(kk·T²). -/
theorem deriv_vertical_displacement_at_zero_temperature_error (T En kk : ℝ) (hT : 0 < T) (hEn : 0 < En) (hkk : 0 < kk) (hne : kk * (T + 0) ≠ 0) :
    deriv (fun d ↦ (-2) * log (1 + d / T) + En / (kk * (T + d)) - En / (kk * T)) 0 = (-(En + 2 * kk * T)) / (kk * T ^ 2) := by
  have hder : HasDerivAt (fun d ↦ (-2) * log (1 + d / T) + En / (kk * (T + d)) - En / (kk * T)) _ 0 :=
    ((((((hasDerivAt_id' _).div_const T).const_add 1).log (by positivity)).const_mul (-2)).fun_add ((hasDerivAt_const _ En).fun_div (((hasDerivAt_id' _).const_add T).const_mul kk) (by positivity))).sub_const (En / (kk * T))
  rw [hder.deriv]
  field_simp
  ring

/-- The sensitivity (En + 2·kk·T)/(kk·T²) equals g(x) = kk·x(En·x + 2) evaluated at x = 1/(kk·T). -/
theorem sensitivity_in_terms_of_inverse_thermal_energy (T En kk : ℝ) (hT : 0 < T) (hEn : 0 < En) (hkk : 0 < kk) :
    (En + 2 * kk * T) / (kk * T ^ 2) = kk * (1 / (kk * T)) * (En * (1 / (kk * T)) + 2) := by
  field_simp

/-- For a positive relative deviation d from the mean abscissa x, the ratio of sensitivities g(x(1 + d))/g(x) equals (1 + d)(1 + p·d), where p = En·x/(En·x + 2). -/
theorem sensitivity_ratio_factorization (En kk d x : ℝ) (hEn : 0 < En) (hkk : 0 < kk) (hd : 0 < d) (hx : 0 < x) :
    kk * (x * (1 + d)) * (En * (x * (1 + d)) + 2) / (kk * x * (En * x + 2)) = (1 + d) * (1 + d * En * x / (En * x + 2)) := by
  field_simp
  ring

/-- The leading-order shift of the fitted ln σ per unit common temperature offset, taken as x times the energy shift per unit offset 2·kk(En·x + 1) minus the sensitivity g(x), simplifies to kk·En·x². -/
theorem common_offset_log_cross_section_coefficient (En kk x : ℝ) (hEn : 0 < En) (hkk : 0 < kk) (hx : 0 < x) :
    x * 2 * kk * (En * x + 1) - kk * x * (En * x + 2) = kk * En * x ^ 2 := by
  ring

end TemperatureErrorsInTheArrheniusAnalysis
